import Mathlib

/-!
# Trapped charge sheet in the tunnel oxide of a floating-gate cell

A sheet of trapped charge Q per unit area lies in the tunnel oxide of a floating-gate cell, at distance x from the silicon. The oxide has thickness t and absolute permittivity ep, and holds no other charge. Fields are uniform over the tunnel area.

For the induced charges, the silicon surface and the floating gate are held at equal potential, and phis is the potential of the sheet relative to them. Gauss's law at the sheet enters as the premise phis = Q / (ep/x + ep/(t − x)).

For the coupling ratio, Cpp is the capacitance between floating gate and control gate divided by the tunnel area, and ep/t is the tunnel-oxide capacitance per area. The shift of the floating-gate potential at threshold, with silicon surface potential and silicon charge unchanged, is taken as −Q(t − x)/ep.
-/

open Real

namespace TrappedChargeSheetInTheTunnel

/-- With the silicon surface and the floating gate at equal potential, the potential of the sheet relative to them is Q x (t − x)/(ep t). -/
theorem sheet_potential_between_equipotential_silicon_and_gate (x t ep Q phis : ℝ) (hx : 0 < x) (ht : 0 < t) (hep : 0 < ep)
    (hne : ep / x + ep / (t - x) ≠ 0) (hne1 : t - x ≠ 0)
    (ephis : phis = Q / (ep / x + ep / (t - x))) :
    phis = Q * x * (t - x) / (ep * t) := by
  subst ephis
  grind

/-- The charge per area that the sheet induces on the silicon, −ep phis/x, equals −Q(1 − x/t). -/
theorem induced_charge_on_silicon (x t ep Q phis : ℝ) (hx : 0 < x) (ht : 0 < t) (hep : 0 < ep)
    (hne : ep / x + ep / (t - x) ≠ 0) (hne1 : t - x ≠ 0)
    (ephis : phis = Q / (ep / x + ep / (t - x))) :
    (-ep) * phis / x = (-Q) * (1 - x / t) := by
  subst ephis
  grind

/-- The charge per area that the sheet induces on the floating gate, −ep phis/(t − x), equals −Q x/t. -/
theorem induced_charge_on_floating_gate (x t ep Q phis : ℝ) (hx : 0 < x) (ht : 0 < t) (hep : 0 < ep)
    (hne : ep / x + ep / (t - x) ≠ 0) (hne1 : t - x ≠ 0)
    (ephis : phis = Q / (ep / x + ep / (t - x))) :
    (-ep) * phis / (t - x) = (-Q) * x / t := by
  subst ephis
  grind

/-- Dividing the floating-gate potential shift −Q(t − x)/ep by the coupling ratio Cpp/(Cpp + ep/t) gives −Q(t − x)/ep − Q(1 − x/t)/Cpp. -/
theorem floating_gate_shift_divided_by_coupling_ratio (x t ep Cpp Q : ℝ) (hx : 0 < x) (ht : 0 < t) (hep : 0 < ep) (hCpp : 0 < Cpp) :
    (-Q) * (t - x) / ep * (Cpp + ep / t) / Cpp = (-Q) * (t - x) / ep - Q * (1 - x / t) / Cpp := by
  field_simp
  ring

end TrappedChargeSheetInTheTunnel
